import Mathlib

/-!
# One fixed lossless match for a plasma with two impedances

A plasma source alternates between two steady states with impedances Z₁ = ra + j·xa and Z₂ = rb + j·xb, where ra, rb > 0 are resistances, xa, xb are reactances and j² = −1. Both are driven at the same frequency through one lossless linear network that is not retuned. A state with reflection coefficient Γ has mismatch factor M = 1/(1 − |Γ|²). A weighted mean of the two mismatch factors is least when the matched reactance is the mean of xa and xb, each weighted by its state's weight divided by its resistance. Equal weights give the match with the smallest worst-case reflection; xo is its reactance and rhou its reflection magnitude (an amplitude ratio). The symbol u = |(Z₂ − Z₁)/(Z₂ + Z₁*)|, with * the complex conjugate, is the reflection magnitude in one state when the network is tuned to the other.
-/

open Real

namespace OneFixedLosslessMatchForA

/-- For positive resistances, the mean of the reactances xa and xb with weights (1/2)/ra and (1/2)/rb equals xo = (rb·xa + ra·xb)/(ra + rb). -/
theorem matched_reactance_at_equal_weights (ra rb xa xb xo : ℝ) (hra : 0 < ra) (hrb : 0 < rb)
    (hne : 1 / 2 / ra + (1 - 1 / 2) / rb ≠ 0) (exo : xo = (rb * xa + ra * xb) / (ra + rb)) :
    (1 / 2 * xa / ra + (1 - 1 / 2) * xb / rb) / (1 / 2 / ra + (1 - 1 / 2) / rb) = xo := by
  subst exo
  field_simp
  ring

/-- For 0 < u < 1, the reflection magnitude rhou = (1 − √(1 − u²))/u satisfies rhou² = 1 − 1/M, where M is the mismatch factor (1 + 1/√(1 − u²))/2. -/
theorem reflection_squared_in_terms_of_mismatch_factor (u rhou : ℝ) (hu : 0 < u) (hne : 1 + 1 / √(1 - u ^ 2) ≠ 0) (hne1 : √(1 - u ^ 2) ≠ 0)
    (erhou : rhou = (1 - √(1 - u ^ 2)) / u) :
    rhou ^ 2 = 1 - 2 / (1 + 1 / √(1 - u ^ 2)) := by
  subst erhou
  grind

end OneFixedLosslessMatchForA
